import Mathlib

/-!
# Strong-disorder renormalisation of random quantum spin chains

In a random antiferromagnetic Heisenberg spin-1/2 chain or a critical random transverse-field Ising chain, the largest energy Ω is removed step by step, and its neighbours K₁, K₂ combine into K₁K₂/Ω (a factor 1/2 in the Heisenberg chain is dropped). The original energies K are independent, with ln(Ω₀/K) exponentially distributed with mean d; Ω₀ is their upper limit. The flow variable is G = d + ln(Ω₀/Ω).

The joint distribution of ζ = ln(Ω/K) and the length l, the number of original energies spanned, has the Laplace transform Y·exp(−uζ) in l, with transform variable s. Here k = √(u² − Y²), and the forms of Y and u hold for small s at fixed sG².

At temperature T, x = ln(Ω₀/(k_B T)). Degrees of freedom left at Ω = k_B T count as free two-state objects, the others as frozen.
-/

open Real

namespace StrongDisorderRenormalisationOfRandomQuantum

/-- The fraction n = d²/G² of energies remaining satisfies the flow equation dn/dG = −2n/G. -/
theorem remaining_fraction_flow_equation (G d : ℝ) (hG : 0 < G) (hd : 0 < d) :
    deriv (fun G ↦ d ^ 2 / G ^ 2) G = (-2) / G * d ^ 2 / G ^ 2 := by
  have hder : HasDerivAt (fun G ↦ d ^ 2 / G ^ 2) _ G :=
    (hasDerivAt_const _ (d ^ 2)).fun_div ((hasDerivAt_id' _).fun_pow 2) (by positivity)
  rw [hder.deriv]
  field_simp
  ring

/-- The amplitude Y = k/sinh(kG) satisfies the flow equation dY/dG = −uY with u = k·coth(kG), where k is held constant. -/
theorem length_transform_amplitude_flow_equation (G k Y u : ℝ) (hG : 0 < G) (hk : 0 < k) (eY : Y = k / sinh (k * G))
    (eu : u = k * cosh (k * G) / sinh (k * G)) :
    deriv (fun G ↦ k / sinh (k * G)) G = (-u) * Y := by
  subst eu eY
  have hder : HasDerivAt (fun G ↦ k / sinh (k * G)) _ G :=
    (hasDerivAt_const _ k).fun_div ((hasDerivAt_id' _).const_mul k).sinh (by positivity)
  rw [hder.deriv]
  ring

/-- For the entropy per spin ln 2 · d²/(d + x)², in units of k_B, minus the derivative with respect to x is 2 ln 2 · d²/(d + x)³. This is the specific heat per spin in units of k_B. -/
theorem specific_heat_from_entropy (x d : ℝ) (hx : 0 < x) (hd : 0 < d) :
    -deriv (fun x ↦ log 2 * d ^ 2 / (d + x) ^ 2) x = 2 * log 2 * d ^ 2 / (d + x) ^ 3 := by
  have hder : HasDerivAt (fun x ↦ log 2 * d ^ 2 / (d + x) ^ 2) _ x :=
    (hasDerivAt_const _ (log 2 * d ^ 2)).fun_div (((hasDerivAt_id' _).const_add d).fun_pow 2) (by positivity)
  rw [hder.deriv]
  field_simp
  ring

end StrongDisorderRenormalisationOfRandomQuantum
